import Mathlib

/-!
# Mott variable-range hopping: flux ratio of a pair and excess of the hop exponent

Holes hop between localised dopant states at temperature T, with β = 1/(kT). Sites are occupied independently, with probability fᵢ = 1/(1 + exp[β(εᵢ − μᵢ)]) for site energy εᵢ and electrochemical potential μᵢ. The flux from i to j is the rate times fᵢ(1 − fⱼ). Here ei = βεᵢ, w = β(εⱼ − εᵢ) > 0, mi = βμᵢ and mj = βμⱼ. By detailed balance, the upward rate is exp(−w) times the downward rate.

Mott's rule assigns a hop of range R the energy window containing one site on average. Its exponent is then u = 2R/ξ + 3β/(4πgR³), where ξ is the amplitude's decay length and g the constant density of states. With Rₘ the stationary point of u, uₘ its value there and x = R/Rₘ, one has u/uₘ = (3x + 1/x³)/4.
-/

open Real

namespace MottVariableRangeHoppingFluxRatio

/-- For two sites with j higher in energy than i and a nonzero downward flux, the ratio of the flux from i to j to the flux from j to i is exp[β(μᵢ − μⱼ)], independent of the site energies. -/
theorem upward_to_downward_flux_ratio_eq_exp_potential_difference (w ei mi mj : ℝ) (hw : 0 < w)
    (hne : 1 / (1 + exp (ei + w - mj)) * (1 - 1 / (1 + exp (ei - mi))) ≠ 0) :
    exp (-w) / (1 + exp (ei - mi)) * (1 - 1 / (1 + exp (ei + w - mj))) / (1 / (1 + exp (ei + w - mj)) * (1 - 1 / (1 + exp (ei - mi)))) = exp (mi - mj) := by
  simp only [Real.exp_add, Real.exp_sub, Real.exp_neg]
  field_simp
  ring

/-- For every positive scaled hop range x, the relative excess of the hop exponent, u/uₘ − 1 = (3x + 1/x³ − 4)/4, equals (x − 1)²(3x² + 2x + 1)/(4x³). -/
theorem relative_excess_of_hop_exponent_factorises (x : ℝ) (hx : 0 < x) :
    (3 * x + 1 / x ^ 3 - 4) / 4 = (x - 1) ^ 2 * (3 * x ^ 2 + 2 * x + 1) / (4 * x ^ 3) := by
  field_simp
  ring

end MottVariableRangeHoppingFluxRatio
